import Mathlib

/-!
# Brinkman flow through a bump array between two plates

A Newtonian liquid creeps steadily through a gap of height hs between plates at z = ±hs/2. Upright cylindrical bumps span the gap on a square grid. At each height, a bump is assumed to feel the drag it would feel without plates at the same superficial velocity. This gives the Brinkman equation, with the velocity profile

u(z) = (gs·ks/mus)·(1 − cosh(z/√ks)/cosh(hs/(2√ks))).

Here ks is the in-plane permeability of the bump array without plates, mus is the viscosity, and the mean pressure gradient along the flow is −gs.

The variable w is half the gap height measured in units of √ks, w = hs/(2√ks). The expression w·cosh w − sinh w arises when the permeability of this model is compared with the one obtained by adding the flow resistances of plates and bumps.
-/

open Real

namespace BrinkmanFlowThroughABumpArray

/-- The velocity profile vanishes at the upper plate, z = hs/2. -/
theorem velocity_zero_at_upper_plate (hs ks gs mus : ℝ) (hhs : 0 < hs) (hks : 0 < ks) (hgs : 0 < gs) (hmus : 0 < mus) :
    gs * ks / mus * (1 - cosh (hs / 2 / √ks) / cosh (hs / (2 * √ks))) = 0 := by
  field_simp
  ring

/-- The velocity profile vanishes at the lower plate, z = −hs/2. -/
theorem velocity_zero_at_lower_plate (hs ks gs mus : ℝ) (hhs : 0 < hs) (hks : 0 < ks) (hgs : 0 < gs) (hmus : 0 < mus) :
    gs * ks / mus * (1 - cosh ((-hs) / 2 / √ks) / cosh (hs / (2 * √ks))) = 0 := by
  simp only [Real.sinh_eq, Real.cosh_eq, Real.tanh_eq_sinh_div_cosh]
  field_simp
  ring

/-- For positive w, the derivative of w·cosh w − sinh w with respect to the scaled half-gap w is w·sinh w. -/
theorem deriv_mul_cosh_sub_sinh (w : ℝ) (hw : 0 < w) :
    deriv (fun w ↦ w * cosh w - sinh w) w = w * sinh w := by
  have hder : HasDerivAt (fun w ↦ w * cosh w - sinh w) _ w :=
    ((hasDerivAt_id' _).fun_mul (hasDerivAt_id' _).cosh).fun_sub (hasDerivAt_id' _).sinh
  rw [hder.deriv]
  ring

end BrinkmanFlowThroughABumpArray
